import Mathlib

/-!
# Pulay mixing: residual reduction and the curvature error

In Pulay density mixing, R(ρ) = ρ_out − ρ is the residual, R its value at the current optimum ρ, and ε = −∂R/∂ρ there. For a linear residual, the best step along R multiplies |R|² by 1 − (R·εR)²/(|R|²|εR|²). Here k is the ratio of largest to smallest eigenvalue of a symmetric positive definite ε. For ε = diag(1, k) and R = (√k, 1), one has R·εR = k + k, |R|² = k + 1 and |εR|² = k + k².

To second order, R(ρ + aR) = R − aεR + a²q, with q = ½R″[R,R], so the stored residuals differ by D = R − R(ρ + R) = εR − q. The symbols r1, er1 and q1 are one component of R, εR and q, and a1 is the step coefficient a.
-/

open Real

namespace PulayMixingResidualReductionAndThe

/-- For k > 0, the linear reduction factor 1 − (R·εR)²/(|R|²|εR|²), evaluated with R·εR = k + k, |R|² = k + 1 and |εR|² = k + k², equals ((k − 1)/(k + 1))². -/
theorem linear_reduction_factor_for_two_mode_residual (k : ℝ) (hk : 0 < k) :
    1 - (k + k) ^ 2 / ((k + 1) * (k + k ^ 2)) = ((k - 1) / (k + 1)) ^ 2 := by
  field_simp
  ring

/-- For positive r1, er1, q1 and a1, a component of the second-order residual R − aεR + a²q equals that component of the predicted residual R − aD, with D = εR − q, minus the curvature term a(1 − a)q. -/
theorem quadratic_residual_eq_prediction_minus_curvature_term (r1 er1 q1 a1 : ℝ) (hr1 : 0 < r1) (her1 : 0 < er1) (hq1 : 0 < q1) (ha1 : 0 < a1) :
    r1 - a1 * er1 + a1 ^ 2 * q1 = r1 - a1 * (er1 - q1) - a1 * (1 - a1) * q1 := by
  ring

end PulayMixingResidualReductionAndThe
